import Mathlib

/-!
# Surface roughness of a thin metal film from its sheet resistance

A free-electron film with a spherical Fermi surface has thickness x, sheet resistance r and Fermi wavelength f; the bulk metal has resistivity p and mean free path λ. In units with e²/ħ = 1, 1/p = nλ/k_F, with k_F = 2π/f and electron density n = k_F³/(3π²). In the relaxation-time Boltzmann equation, electrons leave a surface with drift response 1 − F relative to bulk and reach the other with 1 − F·ex, where ex = exp(−k/u), k = x/λ and u is the absolute direction cosine to the normal. Reflection keeps the fraction w of the response. Both surfaces have rms roughness h and Soffer specularity w = exp(−au²), with a = (4πh/f)². The roughness is inferred from the thin-film law (k → 0, a fixed), taken as given: s = (π/√3)(k/a)^(1/3), where s = p/(r·x) is the film-to-bulk conductivity ratio.
-/

open Real

namespace SurfaceRoughnessOfAThinMetal

/-- For a spherical Fermi surface, the ratio n/k_F that enters the bulk conductivity equals 4/(3f²). -/
theorem density_over_fermi_wavenumber (f : ℝ) (hf : 0 < f) :
    (2 * π / f) ^ 3 / (3 * π ^ 2) / (2 * π / f) = 4 / (3 * f ^ 2) := by
  field_simp
  ring

/-- The amplitude F = (1 − w)/(1 − w·ex) satisfies the surface reflection condition 1 − F = w(1 − F·ex). -/
theorem amplitude_satisfies_reflection_condition (w ex : ℝ) (hw : 0 < w) (hex : 0 < ex) (hne : 1 - w * ex ≠ 0) :
    1 - (1 - w) / (1 - w * ex) = w * (1 - ex * (1 - w) / (1 - w * ex)) := by
  field_simp
  ring

/-- With k = 4px/(3f²) and s = p/(r·x), the thin-film expression h² = (f²/(16π²))·(π/√3)³·k/s³ equals πr³x⁴/(36√3·p²), which does not contain the Fermi wavelength. -/
theorem fermi_wavelength_cancels_in_squared_roughness (r x p f : ℝ) (hr : 0 < r) (hx : 0 < x) (hp : 0 < p) (hf : 0 < f) :
    f ^ 2 / (16 * π ^ 2) * (π / √3) ^ 3 * (4 * p * x / (3 * f ^ 2)) * (r * x / p) ^ 3 = π * r ^ 3 * x ^ 4 / (36 * √3 * p ^ 2) := by
  field_simp
  rw [Real.sq_sqrt (by positivity)]
  ring

/-- The expression ½ ln(r³x⁴/p²), which is the thin-film law's ln h up to an additive constant, has derivative 3/2 with respect to ln r at fixed thickness and bulk resistivity. -/
theorem roughness_log_sensitivity_to_sheet_resistance (r x p : ℝ) (hr : 0 < r) (hx : 0 < x) (hp : 0 < p) :
    r * deriv (fun r ↦ log (r ^ 3 * x ^ 4 / p ^ 2) / 2) r = 3 / 2 := by
  have hder : HasDerivAt (fun r ↦ log (r ^ 3 * x ^ 4 / p ^ 2) / 2) _ r :=
    (((((hasDerivAt_id' _).fun_pow 3).mul_const (x ^ 4)).div_const (p ^ 2)).log (by positivity)).div_const 2
  rw [hder.deriv]
  field_simp
  ring

/-- At fixed sheet resistance and bulk resistivity, the thin-film law's ln h, given up to a constant by ½ ln(r³x⁴/p²), has derivative 2 with respect to ln x. -/
theorem roughness_log_sensitivity_to_thickness (r x p : ℝ) (hr : 0 < r) (hx : 0 < x) (hp : 0 < p) :
    x * deriv (fun x ↦ log (r ^ 3 * x ^ 4 / p ^ 2) / 2) x = 2 := by
  have hder : HasDerivAt (fun x ↦ log (r ^ 3 * x ^ 4 / p ^ 2) / 2) _ x :=
    (((((hasDerivAt_id' _).fun_pow 4).const_mul (r ^ 3)).div_const (p ^ 2)).log (by positivity)).div_const 2
  rw [hder.deriv]
  field_simp
  ring

/-- At fixed sheet resistance and thickness, the thin-film law's ln h, given up to a constant by ½ ln(r³x⁴/p²), has derivative −1 with respect to ln p. -/
theorem roughness_log_sensitivity_to_bulk_resistivity (r x p : ℝ) (hr : 0 < r) (hx : 0 < x) (hp : 0 < p) :
    p * deriv (fun p ↦ log (r ^ 3 * x ^ 4 / p ^ 2) / 2) p = -1 := by
  have hder : HasDerivAt (fun p ↦ log (r ^ 3 * x ^ 4 / p ^ 2) / 2) _ p :=
    (((hasDerivAt_const _ (r ^ 3 * x ^ 4)).fun_div ((hasDerivAt_id' _).fun_pow 2) (by positivity)).log (by positivity)).div_const 2
  rw [hder.deriv]
  field_simp
  ring

end SurfaceRoughnessOfAThinMetal
